import Mathlib

/-!
# Variational energy and ionisation energy of two screened 1s electrons

Two 1s electrons are bound to a fixed nucleus of charge Z, as in Li⁺. The treatment is non-relativistic, in atomic units (energies in hartree). Both electrons occupy an orbital proportional to exp(−ζr). Their mean repulsion is 5ζ/8, and the mean total energy is E(ζ) = ζ² − 2Zζ + 5ζ/8. For Z > 5/16, this is lowest at the exponent ζ = Z − 5/16, corresponding to the screening constant a = 5/16.

The ionisation energy is the energy −Z²/2 of the one-electron ion minus the two-electron energy. In Slater's screening model, each electron contributes −ζ²/2 to the total energy, with ζ = Z − a. Removing one electron raises the other's exponent to Z, which lowers that electron's contribution by aζ + a²/2. The model's ionisation energy is therefore ζ²/2 − aζ − a²/2.
-/

open Real

namespace VariationalEnergyAndIonisationEnergyOf

/-- At the exponent ζ = Z − 5/16, the two-electron energy ζ² − 2Zζ + 5ζ/8 equals −(Z − 5/16)². -/
theorem two_electron_energy_at_screened_exponent (Z : ℝ) (hZ : 0 < Z) :
    (Z - 5 / 16) ^ 2 - 2 * Z * (Z - 5 / 16) + 5 * (Z - 5 / 16) / 8 = -(Z - 5 / 16) ^ 2 := by
  ring

/-- With a = 5/16 and ζ = Z − 5/16, the screening model's ionisation energy ζ²/2 − aζ − a²/2 equals the one-electron energy −Z²/2 minus the two-electron energy −(Z − 5/16)². -/
theorem screening_ionisation_energy_eq_total_energy_difference (Z : ℝ) (hZ : 0 < Z) :
    (Z - 5 / 16) ^ 2 / 2 - 5 / 16 * (Z - 5 / 16) - (5 / 16) ^ 2 / 2 = (Z - 5 / 16) ^ 2 - Z ^ 2 / 2 := by
  ring

/-- The ionisation energy (Z − 5/16)² − Z²/2, taken as the difference of the two total energies, equals Z²/2 − 5Z/8 + 25/256. -/
theorem ionisation_energy_as_quadratic_in_nuclear_charge (Z : ℝ) (hZ : 0 < Z) :
    Z ^ 2 / 2 - 5 * Z / 8 + 25 / 256 = (Z - 5 / 16) ^ 2 - Z ^ 2 / 2 := by
  ring

end VariationalEnergyAndIonisationEnergyOf
